import Mathlib

/-!
# Wave-vector derivatives used in the stress of Kleinman–Bylander projectors

In a plane-wave basis, the stress of a separable nonlocal pseudopotential involves the operator q_a ∂/∂q_b acting on projector form factors, each a radial function times a spherical harmonic. The theorems evaluate qx ∂/∂qy on two functions that occur there.

The wave vectors q = (qx, qy, qz) and p = (px, py, pz) belong to two plane waves; all six components are assumed positive. Their lengths are qn and pn, and cosq = q·p/(qn·pn) is the cosine of the angle between them. Summed over m, products of spherical harmonics depend on q and p only through this cosine. The length y > 0 is the radius of a Gaussian s projector, not a coordinate; this projector's form factor is a constant times exp(−qn²·y²/2). Derivatives are with respect to qy at fixed qx, qz, p and y, with qn varying accordingly.
-/

open Real

namespace WaveVectorDerivativesUsedInThe

/-- At fixed p, qx times the partial derivative with respect to qy of the cosine of the angle between q and p equals (qx/qn)·(py/pn − cosq·qy/qn). -/
theorem qx_times_qy_derivative_of_cosine_between_wave_vectors (qx qy qz px py pz pn qn cosq : ℝ) (hqx : 0 < qx) (hqy : 0 < qy) (hqz : 0 < qz)
    (hpx : 0 < px) (hpy : 0 < py) (hpz : 0 < pz) (epn : pn = √(px ^ 2 + py ^ 2 + pz ^ 2))
    (eqn : qn = √(qx ^ 2 + qy ^ 2 + qz ^ 2))
    (ecosq : cosq = (qx * px + qy * py + qz * pz) / (qn * pn)) :
    qx * deriv (fun qy ↦ (qx * px + qy * py + qz * pz) / (√(qx ^ 2 + qy ^ 2 + qz ^ 2) * √(px ^ 2 + py ^ 2 + pz ^ 2))) qy = qx / qn * (py / pn - cosq * qy / qn) := by
  subst ecosq eqn epn
  have hder : HasDerivAt (fun qy ↦ (qx * px + qy * py + qz * pz) / (√(qx ^ 2 + qy ^ 2 + qz ^ 2) * √(px ^ 2 + py ^ 2 + pz ^ 2))) _ qy :=
    ((((hasDerivAt_id' _).mul_const py).const_add (qx * px)).add_const (qz * pz)).fun_div ((((((hasDerivAt_id' _).fun_pow 2).const_add (qx ^ 2)).add_const (qz ^ 2)).sqrt (by positivity)).mul_const (√(px ^ 2 + py ^ 2 + pz ^ 2))) (by positivity)
  rw [hder.deriv]
  field_simp
  ring

/-- For the Gaussian exp(−qn²·y²/2) in the form factor of an s projector of radius y, qx times its partial derivative with respect to qy equals −y²·qx·qy times the same Gaussian. -/
theorem qx_times_qy_derivative_of_gaussian_form_factor (qx qy qz y qn : ℝ) (hqx : 0 < qx) (hqy : 0 < qy) (hqz : 0 < qz) (hy : 0 < y)
    (eqn : qn = √(qx ^ 2 + qy ^ 2 + qz ^ 2)) :
    qx * deriv (fun qy ↦ exp ((-(√(qx ^ 2 + qy ^ 2 + qz ^ 2)) ^ 2) * y ^ 2 / 2)) qy = (-y ^ 2) * qx * qy * exp ((-qn ^ 2) * y ^ 2 / 2) := by
  subst eqn
  have hder : HasDerivAt (fun qy ↦ exp ((-(√(qx ^ 2 + qy ^ 2 + qz ^ 2)) ^ 2) * y ^ 2 / 2)) _ qy :=
    ((((((((hasDerivAt_id' _).fun_pow 2).const_add (qx ^ 2)).add_const (qz ^ 2)).sqrt (by positivity)).fun_pow 2).fun_neg.mul_const (y ^ 2)).div_const 2).exp
  rw [hder.deriv]
  field_simp
  ring

end WaveVectorDerivativesUsedInThe
